import Mathlib

/-!
# Potential and field at the film–oxide interface of a linearly doped lateral device

A fully depleted n-type film of thickness t lies on a charge-free oxide of thickness d, which lies on a grounded plate. The coordinate x runs along the film from the source side (x = 0) to the drain side (x = a), and y runs downward from the top surface, where the normal field vanishes. The donor density is proportional to x, and the surface potential is U·x/a, so U is the surface potential at the drain side. The ratio of the film permittivity to the oxide permittivity is r, and lam2 = t²/2 + r·t·d is the square of a characteristic length. The potential is (U·x/a)·(1 − y²/(2·lam2)) in the film and (U·x/a)·(r·t·d/lam2)·(t + d − y)/d in the oxide.
-/

open Real

namespace PotentialAndFieldAtTheFilm

/-- At the interface y = t, the film potential and the oxide potential have the same value at every x > 0. -/
theorem film_potential_eq_oxide_potential_at_interface (x t d r U a : ℝ) (hx : 0 < x) (ht : 0 < t) (hd : 0 < d) (hr : 0 < r) (hU : 0 < U)
    (ha : 0 < a) :
    U * x / a * (1 - t ^ 2 / (2 * (t ^ 2 / 2 + r * t * d))) = U * x / a * (r * t * d / (t ^ 2 / 2 + r * t * d)) * (t + d - t) / d := by
  field_simp
  ring

/-- At the drain side of the film–oxide interface (x = a, y = t), the squared magnitude of the field given by the oxide potential is (r·t·U/lam2)²·(1 + d²/a²). -/
theorem oxide_field_sq_at_interface_drain_side (t d r U a lam2 : ℝ) (ht : 0 < t) (hd : 0 < d) (hr : 0 < r) (hU : 0 < U) (ha : 0 < a)
    (elam2 : lam2 = t ^ 2 / 2 + r * t * d) :
    (deriv (fun x ↦ U * x / a * (r * t * d / (t ^ 2 / 2 + r * t * d)) * (t + d - t) / d) a) ^ 2 + (deriv (fun y ↦ U * a / a * (r * t * d / (t ^ 2 / 2 + r * t * d)) * (t + d - y) / d) t) ^ 2 = (r * t * U / lam2) ^ 2 * (1 + d ^ 2 / a ^ 2) := by
  subst elam2
  have hder1 : HasDerivAt (fun x ↦ U * x / a * (r * t * d / (t ^ 2 / 2 + r * t * d)) * (t + d - t) / d) _ a :=
    (((((hasDerivAt_id' _).const_mul U).div_const a).mul_const (r * t * d / (t ^ 2 / 2 + r * t * d))).mul_const (t + d - t)).div_const d
  have hder2 : HasDerivAt (fun y ↦ U * a / a * (r * t * d / (t ^ 2 / 2 + r * t * d)) * (t + d - y) / d) _ t :=
    (((hasDerivAt_id' _).const_sub (t + d)).const_mul (U * a / a * (r * t * d / (t ^ 2 / 2 + r * t * d)))).div_const d
  rw [hder1.deriv, hder2.deriv]
  field_simp
  ring

end PotentialAndFieldAtTheFilm
